import Mathlib

/-!
# Cycle Count and Depth over Time in a Constant-Pitch Silicon Etch

A via is etched into silicon in cycles of equal pitch. Each cycle deposits a polymer layer of the same thickness, clears it from the via floor, and then etches silicon. The time to clear the layer and the time to etch silicon per unit depth both grow linearly with depth.

In the first theorem, q is the pitch, hh the target depth, and hh/q + th the number of cycles. ga is the deposition plus clearing time of a cycle starting at the surface, and ka is the increase of that time per unit of starting depth.

In the second theorem, depth is treated as continuous, and ga and ka have other meanings: ga is the total process time per unit depth at the surface, and ka is its increase per unit depth. t is the elapsed time and zt the depth reached at t.
-/

open Real

namespace CycleCountAndDepthOverTime

/-- The deposition and clearing time for hh/q + th cycles, minus its many-cycle form (hh/q)(ga + ka·hh/2), equals ga·th + ka·((2·th − 1)·hh − th·(1 − th)·q)/2. -/
theorem deposition_clearing_time_sub_many_cycle_form (q hh ga ka th : ℝ) (hq : 0 < q) (hhh : 0 < hh) (hga : 0 < ga) (hka : 0 < ka)
    (hth : 0 < th) :
    ga * (hh / q + th) + ka * q * (hh / q + th) * (hh / q + th - 1) / 2 - hh / q * (ga + ka * hh / 2) = ga * th + ka * ((2 * th - 1) * hh - th * (1 - th) * q) / 2 := by
  field_simp
  ring

/-- For the depth zt = (−ga + √(ga² + 2·ka·t))/ka, the rate of deepening with respect to t, multiplied by the time per unit depth ga + ka·zt, equals 1. -/
theorem deepening_rate_mul_time_per_depth_eq_one (ga ka t zt : ℝ) (hga : 0 < ga) (hka : 0 < ka) (ht : 0 < t)
    (ezt : zt = ((-ga) + √(ga ^ 2 + 2 * ka * t)) / ka) :
    deriv (fun t ↦ ((-ga) + √(ga ^ 2 + 2 * ka * t)) / ka) t * (ga + ka * zt) = 1 := by
  subst ezt
  have hder : HasDerivAt (fun t ↦ ((-ga) + √(ga ^ 2 + 2 * ka * t)) / ka) _ t :=
    (((((hasDerivAt_id' _).const_mul (2 * ka)).const_add (ga ^ 2)).sqrt (by positivity)).const_add (-ga)).div_const ka
  rw [hder.deriv]
  field_simp
  ring

end CycleCountAndDepthOverTime
